import Mathlib

/-!
# Statistical errors of the cross-talk probability and avalanche charge of a silicon photomultiplier

A silicon photomultiplier's charge is integrated in N independent gates. The number of primary avalanches per gate is Poisson distributed with mean ms. Each avalanche delivers charge q and triggers one more with cross-talk probability ps, without afterpulses, saturation or readout noise. The excess noise factor is F = 1+ps. The cluster size has third and fourth moments G/(1−ps)³ and H/(1−ps)⁴, where G = 1+4ps+ps² and H = 1+11ps+11ps²+ps³.

The parameters are inferred from the empty-gate fraction and the charge's mean and variance. To first order, the errors of ps and ln q are gate averages of F·W and D−F·W/(1−ps), where W and D are zero-mean per-gate fluctuations. Their moments, taken as given, are ⟨W²⟩ = As+ps/ms+2ps/F, ⟨D²⟩ = As+ps/ms and ⟨DW⟩ = ps(1−ps)/(ms·F)+1/F−As. Here As stands for (exp(ms)−1−ms)/ms². The variance of the inferred ps is F²⟨W²⟩/N.
-/

open Real

namespace StatisticalErrorsOfTheCrossTalk

/-- The cluster-moment polynomials G and H and the excess noise factor F = 1+ps satisfy H + 4F³ − 4FG = F³. -/
theorem cluster_moment_combination_eq_excess_noise_factor_cubed (ps : ℝ) (hps : 0 < ps) :
    1 + 11 * ps + 11 * ps ^ 2 + ps ^ 3 + 4 * (1 + ps) ^ 3 - 4 * (1 + ps) * (1 + 4 * ps + ps ^ 2) = (1 + ps) ^ 3 := by
  ring

/-- With the given moments inserted, ⟨D²⟩ − 2F⟨DW⟩/(1−ps) + (F/(1−ps))²⟨W²⟩, which is N times the first-order relative variance of the inferred avalanche charge, equals (4As + 4ps²/ms + 2(ps²+2ps−1))/(1−ps)². This holds for any positive As, ms and ps with ps ≠ 1. -/
theorem avalanche_charge_relative_variance_closed_form (ps ms As : ℝ) (hps : 0 < ps) (hms : 0 < ms) (hAs : 0 < As) (hne : 1 - ps ≠ 0)
    (hne1 : (1 - ps) ^ 2 ≠ 0) :
    As + ps / ms - 2 * (1 + ps) / (1 - ps) * (ps * (1 - ps) / (ms * (1 + ps)) + 1 / (1 + ps) - As) + ((1 + ps) / (1 - ps)) ^ 2 * (As + ps / ms + 2 * ps / (1 + ps)) = (4 * As + 4 * ps ^ 2 / ms + 2 * (ps ^ 2 + 2 * ps - 1)) / (1 - ps) ^ 2 := by
  field_simp
  ring

/-- For positive ms and ps, the derivative with respect to ms, at fixed ps, of (exp(ms)−1−ms)/ms² + ps/ms, the illumination-dependent part of ⟨W²⟩, multiplied by ms³ equals (ms−2)·exp(ms) + ms + 2 − ps·ms. -/
theorem derivative_of_illumination_dependent_part_of_crosstalk_variance (ps ms : ℝ) (hps : 0 < ps) (hms : 0 < ms) :
    ms ^ 3 * deriv (fun ms ↦ (exp ms - 1 - ms) / ms ^ 2 + ps / ms) ms = (ms - 2) * exp ms + ms + 2 - ps * ms := by
  have hder : HasDerivAt (fun ms ↦ (exp ms - 1 - ms) / ms ^ 2 + ps / ms) _ ms :=
    ((((hasDerivAt_id' _).exp.sub_const 1).fun_sub (hasDerivAt_id' _)).fun_div ((hasDerivAt_id' _).fun_pow 2) (by positivity)).fun_add ((hasDerivAt_const _ ps).fun_div (hasDerivAt_id' _) (by positivity))
  rw [hder.deriv]
  field_simp
  ring

end StatisticalErrorsOfTheCrossTalk
